import Mathlib

/-!
# Exciton decay with annihilation in a model monolayer

A short light pulse creates excitons in a model monolayer of the MoS₂ type, and none are generated afterwards. The areal density n of the excitons is assumed to obey dn/dt = −n/w − b·n². Here t is the time since the pulse, w is the exciton lifetime at low density, and b is the constant annihilation coefficient, so that b·n² is the rate at which annihilation lowers the density. N is the density right after the pulse. The proposed solution is n(t) = N·exp(−t/w) / (1 + b·N·w·(1 − exp(−t/w))), and nf is its value at time t.
-/

open Real

namespace ExcitonDecayWithAnnihilationInA

/-- At any time t > 0 after the pulse, the time derivative of the proposed exciton density equals −nf/w − b·nf², as the rate equation requires. -/
theorem exciton_density_satisfies_rate_equation (t N b w nf : ℝ) (ht : 0 < t) (hN : 0 < N) (hb : 0 < b) (hw : 0 < w)
    (hne : 1 + b * N * w * (1 - exp ((-t) / w)) ≠ 0)
    (enf : nf = N * exp ((-t) / w) / (1 + b * N * w * (1 - exp ((-t) / w)))) :
    deriv (fun t ↦ N * exp ((-t) / w) / (1 + b * N * w * (1 - exp ((-t) / w)))) t = (-nf) / w - b * nf ^ 2 := by
  subst enf
  have hder : HasDerivAt (fun t ↦ N * exp ((-t) / w) / (1 + b * N * w * (1 - exp ((-t) / w)))) _ t :=
    (((hasDerivAt_id' _).fun_neg.div_const w).exp.const_mul N).fun_div (((((hasDerivAt_id' _).fun_neg.div_const w).exp.const_sub 1).const_mul (b * N * w)).const_add 1) hne
  rw [hder.deriv]
  grind

/-- At time zero, the proposed exciton density equals the initial density N. -/
theorem exciton_density_at_time_zero (N b w : ℝ) (hN : 0 < N) (hb : 0 < b) (hw : 0 < w)
    (hne : 1 + b * N * w * (1 - exp ((-0) / w)) ≠ 0) :
    N * exp ((-0) / w) / (1 + b * N * w * (1 - exp ((-0) / w))) = N := by
  norm_num

end ExcitonDecayWithAnnihilationInA
